import Mathlib

/-!
# Collisional pulsed sheath: ion speed distribution, collected charge, and sensitivities of the inferred density and mean free path

A plane target held at potential −Vs draws ions (charge ee, mass Ms) from a plasma of density ns, where they are at rest. The sheath thickness sx grows. Charge exchange stops ions, with constant mean free path lm. In a uniform field Ef, fv is the unnormalized stationary distribution at speed v. With ep the vacuum permittivity, lm ≪ sx and uniform ion current, the target field is 5·Vs/(3·sx).

During a time Ts the thickness grows from ax to bx (ratio rr = ax/bx), and the supply delivers charge qs per unit area. The inferred density is nf = qs/(ee·(bx − ax)). Thickness to the power 7/2 grows linearly in time, with slope Gf = (bx^(7/2) − ax^(7/2))/Ts. The inferred mean free path is lf = 2π·Ms·ee·nf²·Gf²/(49·Cc²·ep²·Vs³), where Cc = (2/3)(5/3)^(3/2) is the collisional Child law's coefficient.
-/

open Real

namespace CollisionalPulsedSheathIonSpeedDistribution

/-- For v > 0, the distribution fv = exp(−Ms·v²/(2·ee·lm·Ef)) satisfies the stationary balance between acceleration in the field and loss by charge exchange, (ee·Ef/Ms)·dfv/dv = −v·fv/lm. -/
theorem half_gaussian_solves_charge_exchange_balance (v ee Ef lm Ms fv : ℝ) (hv : 0 < v) (hee : 0 < ee) (hEf : 0 < Ef) (hlm : 0 < lm)
    (hMs : 0 < Ms) (efv : fv = exp ((-Ms) * v ^ 2 / (2 * ee * lm * Ef))) :
    ee * Ef / Ms * deriv (fun v ↦ exp ((-Ms) * v ^ 2 / (2 * ee * lm * Ef))) v = (-v) * fv / lm := by
  subst efv
  have hder : HasDerivAt (fun v ↦ exp ((-Ms) * v ^ 2 / (2 * ee * lm * Ef))) _ v :=
    ((((hasDerivAt_id' _).fun_pow 2).const_mul (-Ms)).div_const (2 * ee * lm * Ef)).exp
  rw [hder.deriv]
  field_simp
  ring

/-- The decrease of the sheath's charge per unit area, ep·5·Vs/(3·sx), per unit advance of the edge, divided by ee·ns, equals (5/6)·s₀²/sx², where s₀² = 2·ep·Vs/(ee·ns). -/
theorem sheath_charge_decrease_relative_to_uncovered_charge (ee sx Vs ep ns : ℝ) (hee : 0 < ee) (hsx : 0 < sx) (hVs : 0 < Vs) (hep : 0 < ep)
    (hns : 0 < ns) :
    (-ep) * deriv (fun sx ↦ 5 * Vs / (3 * sx)) sx / (ee * ns) = 5 / 6 * (2 * ep * Vs / (ee * ns)) / sx ^ 2 := by
  have hder : HasDerivAt (fun sx ↦ 5 * Vs / (3 * sx)) _ sx :=
    (hasDerivAt_const _ (5 * Vs)).fun_div ((hasDerivAt_id' _).const_mul 3) (by positivity)
  rw [hder.deriv]
  ring

/-- At fixed charge and final thickness, the logarithmic derivative of the inferred density with respect to the initial thickness is (ax/nf)·∂nf/∂ax = rr/(1 − rr). -/
theorem density_sensitivity_to_initial_thickness (ee ax bx qs nf rr : ℝ) (hee : 0 < ee) (hax : 0 < ax) (hbx : 0 < bx) (hqs : 0 < qs)
    (hne : ee * (bx - ax) ≠ 0) (hne1 : nf ≠ 0) (hne2 : 1 - rr ≠ 0)
    (enf : nf = qs / (ee * (bx - ax))) (err : rr = ax / bx) :
    ax * deriv (fun ax ↦ qs / (ee * (bx - ax))) ax / nf = rr / (1 - rr) := by
  subst err enf
  have hder : HasDerivAt (fun ax ↦ qs / (ee * (bx - ax))) _ ax :=
    (hasDerivAt_const _ qs).fun_div (((hasDerivAt_id' _).const_sub bx).const_mul ee) hne
  rw [hder.deriv]
  field_simp
  ring

/-- At fixed charge and initial thickness, the logarithmic derivative of the inferred density with respect to the final thickness is (bx/nf)·∂nf/∂bx = −1/(1 − rr). -/
theorem density_sensitivity_to_final_thickness (ee ax bx qs nf rr : ℝ) (hee : 0 < ee) (hax : 0 < ax) (hbx : 0 < bx) (hqs : 0 < qs)
    (hne : ee * (bx - ax) ≠ 0) (hne1 : nf ≠ 0) (hne2 : 1 - rr ≠ 0)
    (enf : nf = qs / (ee * (bx - ax))) (err : rr = ax / bx) :
    bx * deriv (fun bx ↦ qs / (ee * (bx - ax))) bx / nf = (-1) / (1 - rr) := by
  subst err enf
  have hder : HasDerivAt (fun bx ↦ qs / (ee * (bx - ax))) _ bx :=
    (hasDerivAt_const _ qs).fun_div (((hasDerivAt_id' _).sub_const ax).const_mul ee) hne
  rw [hder.deriv]
  field_simp
  ring

/-- With the other readings fixed, the logarithmic derivative of the inferred mean free path with respect to the delivered charge is (qs/lf)·∂lf/∂qs = 2. -/
theorem mean_free_path_sensitivity_to_charge_eq_two (ee Ms Vs ep ax bx qs Ts Cc Gf nf lf : ℝ) (hee : 0 < ee) (hMs : 0 < Ms) (hVs : 0 < Vs)
    (hep : 0 < ep) (hax : 0 < ax) (hbx : 0 < bx) (hqs : 0 < qs) (hTs : 0 < Ts)
    (hne : ee * (bx - ax) ≠ 0) (hne1 : lf ≠ 0) (eCc : Cc = 2 / 3 * (√(5 / 3)) ^ 3)
    (eGf : Gf = ((√bx) ^ 7 - (√ax) ^ 7) / Ts) (enf : nf = qs / (ee * (bx - ax)))
    (elf : lf = 2 * π * Ms * ee * nf ^ 2 * Gf ^ 2 / (49 * Cc ^ 2 * ep ^ 2 * Vs ^ 3)) :
    qs * deriv (fun qs ↦ 2 * π * Ms * ee * (qs / (ee * (bx - ax))) ^ 2 * (((√bx) ^ 7 - (√ax) ^ 7) / Ts) ^ 2 / (49 * (2 / 3 * (√(5 / 3)) ^ 3) ^ 2 * ep ^ 2 * Vs ^ 3)) qs / lf = 2 := by
  subst elf enf eGf eCc
  have hder : HasDerivAt (fun qs ↦ 2 * π * Ms * ee * (qs / (ee * (bx - ax))) ^ 2 * (((√bx) ^ 7 - (√ax) ^ 7) / Ts) ^ 2 / (49 * (2 / 3 * (√(5 / 3)) ^ 3) ^ 2 * ep ^ 2 * Vs ^ 3)) _ qs :=
    (((((hasDerivAt_id' _).div_const (ee * (bx - ax))).fun_pow 2).const_mul (2 * π * Ms * ee)).mul_const ((((√bx) ^ 7 - (√ax) ^ 7) / Ts) ^ 2)).div_const (49 * (2 / 3 * (√(5 / 3)) ^ 3) ^ 2 * ep ^ 2 * Vs ^ 3)
  rw [hder.deriv]
  grind

/-- At fixed charge, the logarithmic derivatives of the inferred density with respect to the initial and final thicknesses add up to −1. -/
theorem density_thickness_sensitivities_sum_to_neg_one (ee ax bx qs nf : ℝ) (hee : 0 < ee) (hax : 0 < ax) (hbx : 0 < bx) (hqs : 0 < qs)
    (hne : ee * (bx - ax) ≠ 0) (hne1 : nf ≠ 0) (enf : nf = qs / (ee * (bx - ax))) :
    (ax * deriv (fun ax ↦ qs / (ee * (bx - ax))) ax + bx * deriv (fun bx ↦ qs / (ee * (bx - ax))) bx) / nf = -1 := by
  subst enf
  have hder1 : HasDerivAt (fun ax ↦ qs / (ee * (bx - ax))) _ ax :=
    (hasDerivAt_const _ qs).fun_div (((hasDerivAt_id' _).const_sub bx).const_mul ee) hne
  have hder2 : HasDerivAt (fun bx ↦ qs / (ee * (bx - ax))) _ bx :=
    (hasDerivAt_const _ qs).fun_div (((hasDerivAt_id' _).sub_const ax).const_mul ee) hne
  rw [hder1.deriv, hder2.deriv]
  grind

end CollisionalPulsedSheathIonSpeedDistribution
